import Mathlib

/-!
# Decay and recharge of a power-gated supply rail

An idle circuit block is connected to a constant supply voltage vv through a switch. Its rail has a constant capacitance cc to ground, and the block leaks a current equal to the constant conductance gg times the rail voltage. The rail is at vv when the switch opens, and the open switch carries no current. The time since opening is tt.

When the switch closes again, the rail is at the voltage v1 and is recharged to vv. The recharge is taken to be so fast that leakage during it is negligible. The capacitor loses the energy cc·(vv² − v1²)/2 as leakage heat while the switch is open. The recharge produces the heat cc·(vv − v1)²/2 in the switch and draws the charge cc·(vv − v1) from the supply at the voltage vv.
-/

open Real

namespace DecayAndRechargeOfAPower

/-- For the rail voltage vv·exp(−gg·tt/cc), the capacitance times the time derivative of the voltage equals minus the leakage current. -/
theorem exponential_rail_decay_satisfies_charge_balance (tt cc gg vv : ℝ) (htt : 0 < tt) (hcc : 0 < cc) (hgg : 0 < gg) (hvv : 0 < vv) :
    cc * deriv (fun tt ↦ vv * exp ((-gg) * tt / cc)) tt = (-gg) * vv * exp ((-gg) * tt / cc) := by
  have hder : HasDerivAt (fun tt ↦ vv * exp ((-gg) * tt / cc)) _ tt :=
    (((hasDerivAt_id' _).const_mul (-gg)).div_const cc).exp.const_mul vv
  rw [hder.deriv]
  field_simp

/-- The leakage heat from the capacitor while the switch is open and the heat in the switch during the recharge add up to the energy drawn from the supply for the recharge. -/
theorem leakage_heat_add_switch_heat_eq_recharge_energy (cc vv v1 : ℝ) (hcc : 0 < cc) (hvv : 0 < vv) (hv1 : 0 < v1) :
    cc * (vv ^ 2 - v1 ^ 2) / 2 + cc * (vv - v1) ^ 2 / 2 = cc * vv * (vv - v1) := by
  ring

end DecayAndRechargeOfAPower
